import Mathlib

/-!
# Derivatives of the transfer curve of a source-degenerated MOSFET in weak inversion

A model MOSFET in weak inversion, with body tied to source, carries drain current I = I₀ exp(V_GS/U). Here I₀ is constant, V_GS is the gate-source voltage, and U is the slope factor times the thermal voltage. A linear resistor R_S connects source to ground. Drain-voltage dependence, gate and body currents, and capacitances are neglected.

The variable w = I·R_S/U > 0 is the normalized current. It satisfies w + log w = z (natural logarithm), where z = v/U + T + log T is the normalized input, v is the gate voltage's departure from its quiescent value, and T is the quiescent value of w. Along this curve, d/dz = [w/(1 + w)] d/dw. Writing the k-th derivative of w with respect to z as w·Pₖ(w)/(1 + w)^(2k−1) defines polynomials Pₖ; P3 and P4 denote the values of P₃ and P₄ at w.
-/

open Real

namespace DerivativesOfTheTransferCurveOf

/-- For w > 0, the reciprocal of dz/dw, where z = w + log w and this derivative is taken to be nonzero, equals w/(1 + w). This is the expression for the slope dw/dz. -/
theorem transfer_curve_slope (w : ℝ) (hw : 0 < w) (hne : deriv (fun w ↦ w + log w) w ≠ 0) :
    1 / deriv (fun w ↦ w + log w) w = w / (1 + w) := by
  have hder : HasDerivAt (fun w ↦ w + log w) _ w :=
    (hasDerivAt_id' _).fun_add ((hasDerivAt_id' _).log (by positivity))
  rw [hder.deriv]
  field_simp
  ring

/-- For w > 0, applying [w/(1 + w)] d/dw to the slope w/(1 + w) gives w/(1 + w)³, the expression for d²w/dz². -/
theorem transfer_curve_second_derivative (w : ℝ) (hw : 0 < w) :
    w / (1 + w) * deriv (fun w ↦ w / (1 + w)) w = w / (1 + w) ^ 3 := by
  have hder : HasDerivAt (fun w ↦ w / (1 + w)) _ w :=
    (hasDerivAt_id' _).fun_div ((hasDerivAt_id' _).const_add 1) (by positivity)
  rw [hder.deriv]
  field_simp
  ring

/-- For w > 0, applying [w/(1 + w)] d/dw to w/(1 + w)³ gives w·P3/(1 + w)⁵ with P3 = 1 − 2w, the expression for d³w/dz³. -/
theorem transfer_curve_third_derivative (w P3 : ℝ) (hw : 0 < w) (eP3 : P3 = 1 - 2 * w) :
    w / (1 + w) * deriv (fun w ↦ w / (1 + w) ^ 3) w = w * P3 / (1 + w) ^ 5 := by
  subst eP3
  have hder : HasDerivAt (fun w ↦ w / (1 + w) ^ 3) _ w :=
    (hasDerivAt_id' _).fun_div (((hasDerivAt_id' _).const_add 1).fun_pow 3) (by positivity)
  rw [hder.deriv]
  field_simp
  ring

end DerivativesOfTheTransferCurveOf
